import Mathlib

/-!
# Sensitivity of Slater's 4s parameters to the removal energies of K and Ca

In Slater's model each electron contributes −Q²/(2ν²) hartree, where Q is the screened nuclear charge and ν the effective quantum number. Outer groups do not screen inner ones. A 4s electron is screened fully by the ten innermost electrons, by b per third-shell electron (eight in all) and by a per 4s partner. The 4s parameters ν, b and a are assumed equal in K, Ca⁺ and Ca.

Let A, B and C be the 4s removal energies of K, Ca⁺ and Ca in hartree. The theorems use xs = √(2A), ys = √(2B) and ws = √(B + C), taken positive with ys ≠ xs. The model gives xs = (9 − 8b)/ν, ys = (10 − 8b)/ν and ws = (10 − 8b − a)/ν. Inverting yields ν = 1/(ys−xs), b = (9 − xs/(ys−xs))/8 and a = (ys−ws)/(ys−xs).
-/

open Real

namespace SensitivityOfSlaterSSParameters

/-- At fixed ys, the derivative of the effective quantum number ν = 1/(ys − xs) with respect to xs is 1/(ys − xs)², that is ν². -/
theorem effective_quantum_number_deriv_xs (xs ys : ℝ) (hxs : 0 < xs) (hys : 0 < ys) (hne : ys - xs ≠ 0) (hne1 : (ys - xs) ^ 2 ≠ 0) :
    deriv (fun xs ↦ 1 / (ys - xs)) xs = 1 / (ys - xs) ^ 2 := by
  have hder : HasDerivAt (fun xs ↦ 1 / (ys - xs)) _ xs :=
    (hasDerivAt_const _ 1).fun_div ((hasDerivAt_id' _).const_sub ys) hne
  rw [hder.deriv]
  ring

/-- At fixed xs, the derivative of the effective quantum number ν = 1/(ys − xs) with respect to ys is −1/(ys − xs)², that is −ν². -/
theorem effective_quantum_number_deriv_ys (xs ys : ℝ) (hxs : 0 < xs) (hys : 0 < ys) (hne : ys - xs ≠ 0) (hne1 : (ys - xs) ^ 2 ≠ 0) :
    deriv (fun ys ↦ 1 / (ys - xs)) ys = (-1) / (ys - xs) ^ 2 := by
  have hder : HasDerivAt (fun ys ↦ 1 / (ys - xs)) _ ys :=
    (hasDerivAt_const _ 1).fun_div ((hasDerivAt_id' _).sub_const xs) hne
  rw [hder.deriv]
  ring

/-- At fixed ys, the derivative of the screening b per third-shell electron with respect to xs is −ys/(8(ys − xs)²), that is −ν²·ys/8. -/
theorem third_shell_screening_deriv_xs (xs ys : ℝ) (hxs : 0 < xs) (hys : 0 < ys) (hne : ys - xs ≠ 0)
    (hne1 : 8 * (ys - xs) ^ 2 ≠ 0) :
    deriv (fun xs ↦ (9 - xs / (ys - xs)) / 8) xs = (-ys) / (8 * (ys - xs) ^ 2) := by
  have hder : HasDerivAt (fun xs ↦ (9 - xs / (ys - xs)) / 8) _ xs :=
    (((hasDerivAt_id' _).fun_div ((hasDerivAt_id' _).const_sub ys) hne).const_sub 9).div_const 8
  rw [hder.deriv]
  field_simp
  ring

/-- At fixed xs, the derivative of the screening b per third-shell electron with respect to ys is xs/(8(ys − xs)²), that is ν²·xs/8. -/
theorem third_shell_screening_deriv_ys (xs ys : ℝ) (hxs : 0 < xs) (hys : 0 < ys) (hne : ys - xs ≠ 0)
    (hne1 : 8 * (ys - xs) ^ 2 ≠ 0) :
    deriv (fun ys ↦ (9 - xs / (ys - xs)) / 8) ys = xs / (8 * (ys - xs) ^ 2) := by
  have hder : HasDerivAt (fun ys ↦ (9 - xs / (ys - xs)) / 8) _ ys :=
    (((hasDerivAt_const _ xs).fun_div ((hasDerivAt_id' _).sub_const xs) hne).const_sub 9).div_const 8
  rw [hder.deriv]
  field_simp
  ring

/-- At fixed ys and ws, the derivative of the 4s partner screening a = (ys − ws)/(ys − xs) with respect to xs is a/(ys − xs), that is νa. -/
theorem partner_screening_deriv_xs (xs ys ws : ℝ) (hxs : 0 < xs) (hys : 0 < ys) (hws : 0 < ws) (hne : ys - xs ≠ 0) :
    deriv (fun xs ↦ (ys - ws) / (ys - xs)) xs = (ys - ws) / (ys - xs) / (ys - xs) := by
  have hder : HasDerivAt (fun xs ↦ (ys - ws) / (ys - xs)) _ xs :=
    (hasDerivAt_const _ (ys - ws)).fun_div ((hasDerivAt_id' _).const_sub ys) hne
  rw [hder.deriv]
  field_simp
  ring

/-- At fixed xs and ws, the derivative of the 4s partner screening a = (ys − ws)/(ys − xs) with respect to ys is (1 − a)/(ys − xs), that is ν(1 − a). -/
theorem partner_screening_deriv_ys (xs ys ws : ℝ) (hxs : 0 < xs) (hys : 0 < ys) (hws : 0 < ws) (hne : ys - xs ≠ 0) :
    deriv (fun ys ↦ (ys - ws) / (ys - xs)) ys = (1 - (ys - ws) / (ys - xs)) / (ys - xs) := by
  have hder : HasDerivAt (fun ys ↦ (ys - ws) / (ys - xs)) _ ys :=
    ((hasDerivAt_id' _).sub_const ws).fun_div ((hasDerivAt_id' _).sub_const xs) hne
  rw [hder.deriv]
  field_simp

end SensitivityOfSlaterSSParameters
